import Mathlib

/-!
# Loss of diffusing radicals at a partly absorbing wall

Dilute radicals diffuse in a gas and are lost at the vessel wall. The mean free path is short against Q, the half-thickness of a slab or the radius of a long cylinder or sphere. Near the wall, the density per unit direction cosine is taken as linear in that cosine.

At the wall, n is the radical density, v the mean thermal speed and g the probability that a radical striking the wall is lost. The wall velocity s is the net flux into the wall divided by the density there. Dg is the diffusion coefficient, and q is 1 for the slab, 2 for the cylinder and 3 for the sphere. The distance from the mid-plane, axis or centre is r, and y = r/Q. A mode with parameter x decays at the rate Dg·x²/Q².
-/

open Real

namespace LossOfDiffusingRadicalsAtA

/-- The net flux (g·v/4)/(1 − g/2)·n into the wall equals the fraction g of the flux striking it, where the striking flux is n·v/4 plus half the net flux. -/
theorem net_wall_flux_eq_sticking_fraction_of_incident_flux (v n g : ℝ) (hv : 0 < v) (hn : 0 < n) (hg : 0 < g) (hne : 1 - g / 2 ≠ 0) :
    g * v / 4 / (1 - g / 2) * n = g * (n * v / 4 + g * v / 4 / (1 - g / 2) * n / 2) := by
  grind

/-- For the sphere's mode sin(x·y)/(x·y), the negative of the slope in y at the wall, y = 1, is 1 − x·cot x times the mode's value there, provided sin x ≠ 0. -/
theorem sphere_mode_neg_slope_at_wall (x : ℝ) (hx : 0 < x) (hne : sin x ≠ 0) :
    -deriv (fun y ↦ sin (x * y) / (x * y)) 1 = (1 - x * cos x / sin x) * sin x / x := by
  have hder : HasDerivAt (fun y ↦ sin (x * y) / (x * y)) _ 1 :=
    ((hasDerivAt_id' _).const_mul x).sin.fun_div ((hasDerivAt_id' _).const_mul x) (by positivity)
  rw [hder.deriv]
  field_simp
  ring

/-- The profile Q/(q·s) + (Q² − r²)/(2·q·Dg), the steady density per unit of uniform creation rate, satisfies the wall condition: its diffusive flux into the wall at r = Q equals s times its value there. -/
theorem uniform_initiation_profile_satisfies_wall_condition (Q s Dg q : ℝ) (hQ : 0 < Q) (hs : 0 < s) (hDg : 0 < Dg) (hq : 0 < q) :
    (-Dg) * deriv (fun r ↦ Q / (q * s) + (Q ^ 2 - r ^ 2) / (2 * q * Dg)) Q = s * (Q / (q * s) + (Q ^ 2 - Q ^ 2) / (2 * q * Dg)) := by
  have hder : HasDerivAt (fun r ↦ Q / (q * s) + (Q ^ 2 - r ^ 2) / (2 * q * Dg)) _ Q :=
    ((((hasDerivAt_id' _).fun_pow 2).const_sub (Q ^ 2)).div_const (2 * q * Dg)).const_add (Q / (q * s))
  rw [hder.deriv]
  field_simp
  ring

end LossOfDiffusingRadicalsAtA
